import Mathlib

/-!
# Hard spherocylinders: second virial coefficient, excluded volume and pressure

Hard spherocylinders have cylinder length Ls (caps excluded), diameter Ds, volume vs, surface area ss and mean radius of curvature Rbs = (1/4π)∮H dA (H: mean curvature). Taken as given are the isotropic second virial coefficient B2s = vs + Rbs·ss and the excluded volume 2·Ds·Ls²·sin(γ) + 2π·Ds²·Ls + 4π·Ds³/3 at angle γ between axes. Gauss–Bonnet deconvolution of the Mayer function, with 1/(1+n·n′) (n, n′: surface normals) replaced by a constant ζ (zt or zz), approximates this volume by 2·B2s − ζ·B0s·P₂(cos γ), where B0s = π·Ds·Ls²/4 and P₂ is the Legendre polynomial.

In the second-virial approximation, the free energy per rod over kT is ln(cc) − 1 + sg + cc·(qq − zz·SS²/2), up to a constant. Here cc is number density times B0s, qq = B2s/B0s, SS is the nematic order parameter, and sg = ⟨ψ·lnψ⟩ for the orientation distribution ψ with uniform average ⟨ψ⟩=1.
-/

open Real

namespace HardSpherocylindersSecondVirialCoefficientExcluded

/-- The side area π·Ds·Ls weighted by its mean curvature 1/Ds and the cap area π·Ds² weighted by 2/Ds, added and divided by 4π, give the mean radius of curvature Ls/4 + Ds/2. -/
theorem spherocylinder_mean_radius_of_curvature (Ls Ds Rbs : ℝ) (hLs : 0 < Ls) (hDs : 0 < Ds) (eRbs : Rbs = Ls / 4 + Ds / 2) :
    (π * Ds * Ls / Ds + π * Ds ^ 2 * 2 / Ds) / (4 * π) = Rbs := by
  subst eRbs
  field_simp
  ring

/-- For a spherocylinder, the second virial coefficient vs + Rbs·ss equals the Onsager value B0s times the factor 1 + 4·Ds/Ls + 8·Ds²/(3·Ls²). -/
theorem spherocylinder_second_virial_coefficient (Ls Ds B0s Rbs ss vs B2s : ℝ) (hLs : 0 < Ls) (hDs : 0 < Ds)
    (eB0s : B0s = π * Ds * Ls ^ 2 / 4) (eRbs : Rbs = Ls / 4 + Ds / 2)
    (ess : ss = π * Ds * (Ls + Ds)) (evs : vs = π * Ds ^ 2 * Ls / 4 + π * Ds ^ 3 / 6)
    (eB2s : B2s = vs + Rbs * ss) :
    B2s = B0s * (1 + 4 * Ds / Ls + 8 * Ds ^ 2 / (3 * Ls ^ 2)) := by
  subst eB2s evs ess eRbs eB0s
  field_simp
  ring

/-- For parallel rods (γ = 0) and ζ = 5/4, the approximate excluded volume 2·B2s − ζ·B0s exceeds the full excluded volume by 3·B0s/4, for any positive length and diameter. -/
theorem parallel_excluded_volume_overestimate (Ls Ds B0s Rbs ss vs B2s zt : ℝ) (hLs : 0 < Ls) (hDs : 0 < Ds)
    (eB0s : B0s = π * Ds * Ls ^ 2 / 4) (eRbs : Rbs = Ls / 4 + Ds / 2)
    (ess : ss = π * Ds * (Ls + Ds)) (evs : vs = π * Ds ^ 2 * Ls / 4 + π * Ds ^ 3 / 6)
    (eB2s : B2s = vs + Rbs * ss) (ezt : zt = 5 / 4) :
    2 * B2s - zt * B0s - (2 * Ds * Ls ^ 2 * sin 0 + 2 * π * Ds ^ 2 * Ls + 4 * π * Ds ^ 3 / 3) = 3 * B0s / 4 := by
  subst ezt eB2s evs ess eRbs eB0s
  simp
  ring

/-- For positive cc, qq, SS, zz and sg, cc² times the derivative of the free energy per rod over kT with respect to cc, the other quantities held fixed, equals cc + cc²·(qq − zz·SS²/2). This is the pressure in units of kT/B0s. -/
theorem pressure_from_free_energy_at_fixed_orientation_distribution (cc qq SS zz sg : ℝ) (hcc : 0 < cc) (hqq : 0 < qq) (hSS : 0 < SS) (hzz : 0 < zz)
    (hsg : 0 < sg) :
    cc ^ 2 * deriv (fun cc ↦ log cc - 1 + sg + cc * (qq - zz * SS ^ 2 / 2)) cc = cc + cc ^ 2 * (qq - zz * SS ^ 2 / 2) := by
  have hder : HasDerivAt (fun cc ↦ log cc - 1 + sg + cc * (qq - zz * SS ^ 2 / 2)) _ cc :=
    ((((hasDerivAt_id' _).log (by positivity)).sub_const 1).add_const sg).fun_add ((hasDerivAt_id' _).mul_const (qq - zz * SS ^ 2 / 2))
  rw [hder.deriv]
  field_simp

end HardSpherocylindersSecondVirialCoefficientExcluded
